import Mathlib

/-!
# Screening of charged impurities and mobility in a two-dimensional electron gas

A two-dimensional electron gas with a parabolic band, at zero temperature in a uniform dielectric, scatters off random in-plane point charges. Screening is static linear response and scattering follows the Born approximation, except in the phase-shift theorem. Units are SI.

Symbols: hb is ħ, ms the band mass, gs the spin-valley degeneracy, es the elementary charge, e0s the vacuum permittivity, ka the dielectric's relative permittivity, u the Fermi energy, kk the Fermi wavevector, q the wavevector transfer, Ds the density of states per area, ns the electron density, nis the impurity density (both per area), and dl the phase shift of the circularly symmetric partial wave. The bare Coulomb energy is V₀ = es²/(2·e0s·ka·q), and the Thomas–Fermi wavevector is q_TF = es²·Ds/(2·e0s·ka).

Two theorems concern a faulty ansatz, which changes the dielectric but keeps the screening wavevector at its value for the previous relative permittivity kr.
-/

open Real

namespace ScreeningOfChargedImpuritiesAndMobility

/-- The derivative of the electron density gs·k_F²/(4π), where k_F² = 2·ms·u/hb², with respect to the Fermi energy u is the constant density of states gs·ms/(2π·hb²). -/
theorem density_of_states_of_parabolic_band (hb ms gs u : ℝ) (hhb : 0 < hb) (hms : 0 < ms) (hgs : 0 < gs) (hu : 0 < u) :
    deriv (fun u ↦ gs * (2 * ms * u / hb ^ 2) / (4 * π)) u = gs * ms / (2 * π * hb ^ 2) := by
  have hder : HasDerivAt (fun u ↦ gs * (2 * ms * u / hb ^ 2) / (4 * π)) _ u :=
    ((((hasDerivAt_id' _).const_mul (2 * ms)).div_const (hb ^ 2)).const_mul gs).div_const (4 * π)
  rw [hder.deriv]
  ring

/-- The faulty potential, with ka in its prefactor and kr in its screening wavevector, equals the bare Coulomb energy at permittivity ka divided by 1 plus Ds times the bare Coulomb energy at permittivity kr. -/
theorem faulty_potential_mixes_two_permittivities (es e0s ka kr q Ds : ℝ) (hes : 0 < es) (he0s : 0 < e0s) (hka : 0 < ka) (hkr : 0 < kr)
    (hq : 0 < q) (hDs : 0 < Ds) :
    es ^ 2 / (2 * e0s * ka * q) / (1 + Ds * es ^ 2 / (2 * e0s * kr * q)) = es ^ 2 / (2 * e0s * ka * (q + es ^ 2 * Ds / (2 * e0s * kr))) := by
  field_simp

/-- Inserting the faulty strong-screening potential V = (kr/ka)/Ds, with Ds = gs·ms/(2π·hb²), into the Born mobility es·hb³/(nis·ms²·V²) gives es·gs²/(4π²·hb·nis) times the spurious factor (ka/kr)². -/
theorem faulty_potential_gives_mobility_quadratic_in_permittivity (hb ms gs nis es ka kr : ℝ) (hhb : 0 < hb) (hms : 0 < ms) (hgs : 0 < gs) (hnis : 0 < nis)
    (hes : 0 < es) (hka : 0 < ka) (hkr : 0 < kr) :
    es * hb ^ 3 / (nis * ms ^ 2 * (kr / ka * 2 * π * hb ^ 2 / (gs * ms)) ^ 2) = es * gs ^ 2 / (4 * π ^ 2 * hb * nis) * (ka / kr) ^ 2 := by
  field_simp
  ring

/-- The factors of the static Lindhard function for q up to twice the Fermi wavevector multiply to the density of states gs·ms/(2π·hb²), independent of q. The integrals enter already evaluated, the radial one through −√(1 − x²) taken between x = 0 and x = 1. -/
theorem lindhard_factors_multiply_to_density_of_states (hb ms gs q : ℝ) (hhb : 0 < hb) (hms : 0 < ms) (hgs : 0 < gs) (hq : 0 < q) :
    2 * gs / (2 * π) ^ 2 * (2 * ms / hb ^ 2) * (2 * π / q) * (q / 4) * ((-√(1 - 1 ^ 2)) - (-√(1 - 0 ^ 2))) = gs * ms / (2 * π * hb ^ 2) := by
  field_simp
  ring

/-- The self-consistently screened potential V₀/(1 + Ds·V₀) equals es²/(2·e0s·ka·(q + q_TF)), with the same permittivity ka in the prefactor and in q_TF. -/
theorem screened_potential_has_thomas_fermi_form (es e0s ka q Ds : ℝ) (hes : 0 < es) (he0s : 0 < e0s) (hka : 0 < ka) (hq : 0 < q)
    (hDs : 0 < Ds) :
    es ^ 2 / (2 * e0s * ka * q) / (1 + Ds * es ^ 2 / (2 * e0s * ka * q)) = es ^ 2 / (2 * e0s * ka * (q + es ^ 2 * Ds / (2 * e0s * ka))) := by
  field_simp

/-- The reciprocal of the Thomas–Fermi potential is the density of states Ds plus 2·e0s·ka·q/es², the reciprocal of the bare Coulomb energy. -/
theorem reciprocal_screened_potential_eq_dos_add_reciprocal_coulomb (es e0s ka q Ds : ℝ) (hes : 0 < es) (he0s : 0 < e0s) (hka : 0 < ka) (hq : 0 < q)
    (hDs : 0 < Ds) :
    2 * e0s * ka * (q + es ^ 2 * Ds / (2 * e0s * ka)) / es ^ 2 = Ds + 2 * e0s * ka * q / es ^ 2 := by
  field_simp
  ring

/-- With the transport rate 1/τ given by nis times the Fermi velocity hb·kk/ms times the transport cross-section 4·sin²(dl)/kk, the conductivity ns·es²·τ/ms equals (es²/h)·π/(2·sin²(dl))·ns/nis, where h = 2π·hb. -/
theorem conductivity_from_single_phase_shift (hb ms ns nis es kk dl : ℝ) (hhb : 0 < hb) (hms : 0 < ms) (hns : 0 < ns) (hnis : 0 < nis)
    (hes : 0 < es) (hkk : 0 < kk) (hdl : 0 < dl)
    (hne : nis * hb * kk / ms * 4 * (sin dl) ^ 2 / kk ≠ 0) (hne1 : 2 * (sin dl) ^ 2 ≠ 0) :
    ns * es ^ 2 / ms / (nis * hb * kk / ms * 4 * (sin dl) ^ 2 / kk) = es ^ 2 / (2 * π * hb) * π / (2 * (sin dl) ^ 2) * ns / nis := by
  field_simp
  ring

end ScreeningOfChargedImpuritiesAndMobility
